import Mathlib

/-!
# Site potential of a periodic stack of charged sheets in a neutralising background

Parallel sheets with charge σ per unit area lie in vacuum at x = nb, where n is an integer and b > 0 is the spacing between neighbouring sheets. A uniform background of charge density −σ/b neutralises them. In SI units, Poisson's equation between the sheets reads φ″ = σ/(ε₀b). Its periodic solution with zero average is taken as given:

φ(x) = (σ/ε₀)·(x²/b − x + b/6)/2 for 0 ≤ x ≤ b.

The site potential is what remains at a sheet after its own bare potential, −σ|x|/(2ε₀) for the sheet at x = 0, is subtracted. This bare potential vanishes on the sheet, so the site potential is φ(0). The theorems evaluate (x²/b − x + b/6)/2, the potential with the factor σ/ε₀ removed, at x = 0 and x = b.
-/

open Real

namespace SitePotentialOfAPeriodicStack

/-- The potential, with the factor σ/ε₀ removed, takes the same value at the sheet at x = b as at the sheet at x = 0. -/
theorem potential_equal_at_neighbouring_sheets (b : ℝ) (hb : 0 < b) :
    (b ^ 2 / b - b + b / 6) / 2 = (0 ^ 2 / b - 0 + b / 6) / 2 := by
  field_simp
  ring

/-- At the sheet at x = 0, the potential with the factor σ/ε₀ removed equals b/12, so the site potential is σb/(12ε₀). -/
theorem site_potential_eq_spacing_div_twelve (b : ℝ) (hb : 0 < b) :
    (0 ^ 2 / b - 0 + b / 6) / 2 = b / 12 := by
  ring

end SitePotentialOfAPeriodicStack
